import Mathlib

/-!
# Electron density in an oxygen afterglow

After a discharge in O₂ is switched off, electrons and O₂⁺ ions, equal in density and the only charged species, disappear by dissociative recombination and by ambipolar diffusion to the walls. Ionisation and attachment are absent, the recombination coefficient als and the diffusion time ts are constant, and the mean squared density is replaced by the square of the mean. The mean electron density is ns at time zero and nt at time t.

Three density readings, equally spaced from time zero, give als·ts through their reciprocals. Here Bs = als·ts, As = 1/ns + Bs, and qs = exp(Δ/ts), with Δ the time between successive readings. The reciprocal densities are then As − Bs, As·qs − Bs and As·qs² − Bs. The variables ya and yc stand for the first and the third of them.
-/

open Real

namespace ElectronDensityInAnOxygenAfterglow

/-- The time derivative of the density given by the decay law equals minus the diffusion loss nt/ts minus the recombination loss als·nt². -/
theorem decay_law_satisfies_recombination_diffusion_balance (t ts als ns nt : ℝ) (ht : 0 < t) (hts : 0 < ts) (hals : 0 < als) (hns : 0 < ns)
    (hne : 1 + als * ns * ts * (1 - exp ((-t) / ts)) ≠ 0)
    (ent : nt = ns * exp ((-t) / ts) / (1 + als * ns * ts * (1 - exp ((-t) / ts)))) :
    deriv (fun t ↦ ns * exp ((-t) / ts) / (1 + als * ns * ts * (1 - exp ((-t) / ts)))) t = (-nt) / ts - als * nt ^ 2 := by
  subst ent
  have hder : HasDerivAt (fun t ↦ ns * exp ((-t) / ts) / (1 + als * ns * ts * (1 - exp ((-t) / ts)))) _ t :=
    (((hasDerivAt_id' _).fun_neg.div_const ts).exp.const_mul ns).fun_div (((((hasDerivAt_id' _).fun_neg.div_const ts).exp.const_sub 1).const_mul (als * ns * ts)).const_add 1) hne
  rw [hder.deriv]
  grind

/-- The formula for the product of recombination coefficient and diffusion time has the derivative −qs²/(qs − 1)² with respect to the first reciprocal density. The other two are held fixed, and the derivative is taken at the values from the decay law. -/
theorem deriv_alpha_tau_wrt_first_reciprocal_density (As Bs qs : ℝ) (hAs : 0 < As) (hBs : 0 < Bs) (hqs : 0 < qs)
    (hne : As - Bs + (As * qs ^ 2 - Bs) - 2 * (As * qs - Bs) ≠ 0) (hne1 : (qs - 1) ^ 2 ≠ 0) :
    deriv (fun ya ↦ ((As * qs - Bs) ^ 2 - ya * (As * qs ^ 2 - Bs)) / (ya + (As * qs ^ 2 - Bs) - 2 * (As * qs - Bs))) (As - Bs) = (-qs ^ 2) / (qs - 1) ^ 2 := by
  have hder : HasDerivAt (fun ya ↦ ((As * qs - Bs) ^ 2 - ya * (As * qs ^ 2 - Bs)) / (ya + (As * qs ^ 2 - Bs) - 2 * (As * qs - Bs))) _ (As - Bs) :=
    (((hasDerivAt_id' _).mul_const (As * qs ^ 2 - Bs)).const_sub ((As * qs - Bs) ^ 2)).fun_div (((hasDerivAt_id' _).add_const (As * qs ^ 2 - Bs)).sub_const (2 * (As * qs - Bs))) (by positivity)
  rw [hder.deriv]
  grind

/-- The formula for the product of recombination coefficient and diffusion time has the derivative −1/(qs − 1)² with respect to the third reciprocal density. The other two are held fixed, and the derivative is taken at the values from the decay law. -/
theorem deriv_alpha_tau_wrt_third_reciprocal_density (As Bs qs : ℝ) (hAs : 0 < As) (hBs : 0 < Bs) (hqs : 0 < qs)
    (hne : As - Bs + (As * qs ^ 2 - Bs) - 2 * (As * qs - Bs) ≠ 0) (hne1 : (qs - 1) ^ 2 ≠ 0) :
    deriv (fun yc ↦ ((As * qs - Bs) ^ 2 - (As - Bs) * yc) / (As - Bs + yc - 2 * (As * qs - Bs))) (As * qs ^ 2 - Bs) = (-1) / (qs - 1) ^ 2 := by
  have hder : HasDerivAt (fun yc ↦ ((As * qs - Bs) ^ 2 - (As - Bs) * yc) / (As - Bs + yc - 2 * (As * qs - Bs))) _ (As * qs ^ 2 - Bs) :=
    (((hasDerivAt_id' _).const_mul (As - Bs)).const_sub ((As * qs - Bs) ^ 2)).fun_div (((hasDerivAt_id' _).const_add (As - Bs)).sub_const (2 * (As * qs - Bs))) (by positivity)
  rw [hder.deriv]
  grind

end ElectronDensityInAnOxygenAfterglow
